import Mathlib

/-!
# Swirl of a melt in a rotating magnetic field: end-layer continuity and core advection

A rotating magnetic field drives a steady, laminar, axisymmetric swirl of an incompressible melt in a cylinder. The symbol r is the distance from the axis, and Wr is the angular velocity Ω of the core. In the core, the azimuthal velocity is u_θ = Wr·r and the radial velocity is u_r = av·r, with av a constant.

In the thin layer on a solid end, y is the distance from that end and d = √(ν/Ω) is the layer thickness, with ν the kinematic viscosity. There the radial velocity is u_r = Wr·r·F(y/d), and the velocity normal to the end is u_y = Wr·d·W(y/d), with dimensionless profiles F and W. The first theorem uses the trial profiles F(ζ) = sin ζ and W(ζ) = 2 cos ζ − 2, not the actual Ekman-layer profiles. All variables in the theorems are positive.
-/

open Real

namespace SwirlOfAMeltInA

/-- The trial velocities u_r = Wr·r·sin(y/d) and u_y = Wr·d·(2 cos(y/d) − 2) satisfy the axisymmetric continuity equation (1/r) ∂(r·u_r)/∂r = −∂u_y/∂y. -/
theorem sinusoidal_trial_profile_satisfies_continuity (r y d Wr : ℝ) (hr : 0 < r) (hy : 0 < y) (hd : 0 < d) (hWr : 0 < Wr) :
    deriv (fun r ↦ Wr * r ^ 2 * sin (y / d)) r / r = -deriv (fun y ↦ Wr * d * (2 * cos (y / d) - 2)) y := by
  have hder1 : HasDerivAt (fun r ↦ Wr * r ^ 2 * sin (y / d)) _ r :=
    (((hasDerivAt_id' _).fun_pow 2).const_mul Wr).mul_const (sin (y / d))
  have hder2 : HasDerivAt (fun y ↦ Wr * d * (2 * cos (y / d) - 2)) _ y :=
    ((((hasDerivAt_id' _).div_const d).cos.const_mul 2).sub_const 2).const_mul (Wr * d)
  rw [hder1.deriv, hder2.deriv]
  field_simp
  ring

/-- For the core flow u_r = av·r and u_θ = Wr·r, the advection term (u_r/r) ∂(r·u_θ)/∂r of the azimuthal momentum equation equals 2·av·Wr·r. -/
theorem core_azimuthal_advection_is_linear_in_radius (r Wr av : ℝ) (hr : 0 < r) (hWr : 0 < Wr) (hav : 0 < av) :
    av * deriv (fun r ↦ Wr * r ^ 2) r = 2 * av * Wr * r := by
  have hder : HasDerivAt (fun r ↦ Wr * r ^ 2) _ r :=
    ((hasDerivAt_id' _).fun_pow 2).const_mul Wr
  rw [hder.deriv]
  ring

end SwirlOfAMeltInA
